import Mathlib

/-!
# Threshold compensation in a diode-connected thin-film transistor

An n-channel thin-film transistor with grounded source carries the saturation current (k/2)·(overdrive)², where the overdrive is the gate voltage minus the threshold voltage. With gate and drain connected, the transistor discharges the capacitance C of its gate node for a time t, without leakage. The gate voltage at the end is the stored voltage. Then the gate floats, and a step on the data line raises it by the full step for the emission of light.

The initial overdrive is u, and a = kt/(2C). The threshold voltage is w, and d is an upward shift of the threshold at fixed initial gate voltage. The symbol v is the initial gate voltage in stored_voltage_response_to_threshold and the data step in emission_current_sensitivity_to_threshold_shift. In the comments, b is the dimensionless compensation time, equal to kut/(2C) = au, with u = v − w where the threshold appears explicitly.
-/

open Real

namespace ThresholdCompensationInADiodeConnected

/-- The overdrive u/(1 + b) after time t satisfies the discharge equation: C times its time derivative equals −k/2 times its square. -/
theorem overdrive_satisfies_discharge_equation (k C t u : ℝ) (hk : 0 < k) (hC : 0 < C) (ht : 0 < t) (hu : 0 < u) :
    C * deriv (fun t ↦ u / (1 + k * u * t / (2 * C))) t = (-(k / 2)) * (u / (1 + k * u * t / (2 * C))) ^ 2 := by
  have hder : HasDerivAt (fun t ↦ u / (1 + k * u * t / (2 * C))) _ t :=
    (hasDerivAt_const _ u).fun_div ((((hasDerivAt_id' _).const_mul (k * u)).div_const (2 * C)).const_add 1) (by positivity)
  rw [hder.deriv]
  field_simp
  ring

/-- The derivative of the stored voltage with respect to the threshold voltage w, at fixed initial gate voltage v, is 1 − 1/(1 + b)². -/
theorem stored_voltage_response_to_threshold (k C t v w : ℝ) (hk : 0 < k) (hC : 0 < C) (ht : 0 < t) (hv : 0 < v) (hw : 0 < w)
    (hne : 1 + k * (v - w) * t / (2 * C) ≠ 0)
    (hne1 : (1 + k * (v - w) * t / (2 * C)) ^ 2 ≠ 0) :
    deriv (fun w ↦ w + (v - w) / (1 + k * (v - w) * t / (2 * C))) w = 1 - 1 / (1 + k * (v - w) * t / (2 * C)) ^ 2 := by
  have hder : HasDerivAt (fun w ↦ w + (v - w) / (1 + k * (v - w) * t / (2 * C))) _ w :=
    (hasDerivAt_id' _).fun_add (((hasDerivAt_id' _).const_sub v).fun_div ((((((hasDerivAt_id' _).const_sub v).const_mul k).mul_const t).div_const (2 * C)).const_add 1) hne)
  rw [hder.deriv]
  ring

/-- The final overdrives reached from the initial overdrives u and u − d differ by d/((1 + au)(1 + a(u − d))). -/
theorem residual_error_of_finite_threshold_shift (u a d : ℝ) (hu : 0 < u) (ha : 0 < a) (hd : 0 < d) (hne : 1 + a * (u - d) ≠ 0)
    (hne1 : (1 + a * u) * (1 + a * (u - d)) ≠ 0) :
    u / (1 + a * u) - (u - d) / (1 + a * (u - d)) = d / ((1 + a * u) * (1 + a * (u - d))) := by
  field_simp
  ring

/-- The derivative of the logarithm of the uncompensated fraction 1/(1 + b)² with respect to the logarithm of the capacitance C is 2b/(1 + b). -/
theorem log_log_slope_of_uncompensated_fraction_in_capacitance (k C t u : ℝ) (hk : 0 < k) (hC : 0 < C) (ht : 0 < t) (hu : 0 < u) :
    C * deriv (fun C ↦ (-2) * log (1 + k * u * t / (2 * C))) C = 2 * (k * u * t / (2 * C)) / (1 + k * u * t / (2 * C)) := by
  have hder : HasDerivAt (fun C ↦ (-2) * log (1 + k * u * t / (2 * C))) _ C :=
    ((((hasDerivAt_const _ (k * u * t)).fun_div ((hasDerivAt_id' _).const_mul 2) (by positivity)).const_add 1).log (by positivity)).const_mul (-2)
  rw [hder.deriv]
  field_simp
  ring

/-- The derivative of the logarithm of the emission current with respect to the threshold shift d, taken at d = 0, is −2/((1 + au)²(v + u/(1 + au))). -/
theorem emission_current_sensitivity_to_threshold_shift (u a v : ℝ) (hu : 0 < u) (ha : 0 < a) (hv : 0 < v) (hne : 1 + a * (u - 0) ≠ 0) :
    deriv (fun d ↦ 2 * log (v + (u - d) / (1 + a * (u - d)))) 0 = (-2) / ((1 + a * u) ^ 2 * (v + u / (1 + a * u))) := by
  have hder : HasDerivAt (fun d ↦ 2 * log (v + (u - d) / (1 + a * (u - d)))) _ 0 :=
    (((((hasDerivAt_id' _).const_sub u).fun_div ((((hasDerivAt_id' _).const_sub u).const_mul a).const_add 1) (by positivity)).const_add v).log (by positivity)).const_mul 2
  rw [hder.deriv]
  grind

end ThresholdCompensationInADiodeConnected
